import Mathlib

/-!
# Noise and supply energy of an analogue dot product in a crosspoint column

Ohmic cells with conductances G1, G2, G3 are held at voltages V1, V2, V3; an integrating amplifier at virtual ground collects their charge. At full scale, a column of total conductance Gs is read at voltage Vs for time ts, giving charge Gs·Vs·ts and Joule heat Gs·Vs²·ts. kTs is Boltzmann's constant times temperature.

Independent noise variances add; white noise of one-sided density S, integrated over ts, has variance S·ts/2. The cells have current noise density 4·kTs·Gs. The amplifier has transconductance gms, noise coefficient gams and voltage noise density 4·kTs·gams/gms. It draws bias current gms/etas from the supply voltage Vds, etas being transconductance per bias current. xs = gams·Gs/gms is the ratio of amplifier to cell noise variance. The converter divides the full-scale charge into ns2 steps (2ᴮ for B bits), with error variance step²/12.
-/

open Real

namespace NoiseAndSupplyEnergyOfAn

/-- For three cells, the total conductance times the dissipated power, minus the squared total current, equals the sum over pairs of cells of the product of their conductances and their squared voltage difference. -/
theorem three_cell_cauchy_schwarz_gap_eq_weighted_voltage_differences (G1 G2 G3 V1 V2 V3 : ℝ) (hG1 : 0 < G1) (hG2 : 0 < G2) (hG3 : 0 < G3) :
    (G1 + G2 + G3) * (G1 * V1 ^ 2 + G2 * V2 ^ 2 + G3 * V3 ^ 2) - (G1 * V1 + G2 * V2 + G3 * V3) ^ 2 = G1 * G2 * (V1 - V2) ^ 2 + G1 * G3 * (V1 - V3) ^ 2 + G2 * G3 * (V2 - V3) ^ 2 := by
  ring

/-- The charge variance that the amplifier's voltage noise drives through the column equals the cells' Johnson charge variance 2·kTs·Gs·ts times gams·Gs/gms. -/
theorem amplifier_charge_variance_eq_johnson_variance_times_ratio (ts Gs kTs gms gams : ℝ) (hts : 0 < ts) (hGs : 0 < Gs) (hkTs : 0 < kTs) (hgms : 0 < gms)
    (hgams : 0 < gams) :
    Gs ^ 2 * (4 * kTs * gams / gms) * ts / 2 = 2 * kTs * Gs * ts * (gams * Gs / gms) := by
  ring

/-- The summed charge variance of cells, amplifier and quantisation, divided by the squared full-scale charge, equals 2·kTs·(1 + xs) over the Joule heat in the cells, plus 1/(12·ns2²). -/
theorem inverse_snr_eq_thermal_term_plus_quantisation_term (xs ts Gs Vs kTs ns2 : ℝ) (hxs : 0 < xs) (hts : 0 < ts) (hGs : 0 < Gs) (hVs : 0 < Vs)
    (hkTs : 0 < kTs) (hns2 : 0 < ns2) :
    (2 * kTs * Gs * ts * (1 + xs) + (Gs * Vs * ts / ns2) ^ 2 / 12) / (Gs * Vs * ts) ^ 2 = 2 * kTs * (1 + xs) / (Gs * Vs ^ 2 * ts) + 1 / (12 * ns2 ^ 2) := by
  field_simp

/-- With the transconductance written as gams·Gs/xs, the energy the amplifier's bias current draws from the supply during a read equals a/xs times the Joule heat in the cells, where a = gams·Vds/(etas·Vs²). -/
theorem amplifier_supply_energy_in_terms_of_cell_joule_heat (xs ts Gs Vs gams etas Vds : ℝ) (hxs : 0 < xs) (hts : 0 < ts) (hGs : 0 < Gs)
    (hVs : 0 < Vs) (hgams : 0 < gams) (hetas : 0 < etas) (hVds : 0 < Vds) :
    Vds * (gams * Gs / xs) / etas * ts = gams * Vds / (etas * Vs ^ 2) / xs * (Gs * Vs ^ 2 * ts) := by
  field_simp

end NoiseAndSupplyEnergyOfAn
